import Mathlib

/-!
# Square-law transistor discharging a charged lossless line

A lossless transmission line with characteristic impedance z rests at voltage w with zero current. At its near end, the gate of a transistor with grounded source and no drain capacitance steps from ground to w. Until the first reflection returns from the far end, the near-end voltage is y and the line supplies the drain current (w − y)/z. The overdrive u is w minus the threshold voltage. At drain voltage V the transistor carries k(uV − V²/2) for 0 ≤ V ≤ u (triode) and ku²/2 for V ≥ u (saturation), where k is its gain; a is the product kz. Equating the line current and the triode current gives the quadratic aV²/2 − (1 + au)V + w = 0, with discriminant (1 + au)² − 2aw. Equating the line current and the saturation current gives the near-end voltage w − au²/2.
-/

open Real

namespace SquareLawTransistorDischargingACharged

/-- The discriminant of the triode quadratic equals 1 plus 2a times the difference between the overdrive u and the near-end voltage w − au²/2 given by the saturation formula. -/
theorem triode_discriminant_in_terms_of_saturation_voltage (a u w : ℝ) (ha : 0 < a) (hu : 0 < u) (hw : 0 < w) :
    (1 + a * u) ^ 2 - 2 * a * w = 1 + 2 * a * (u - (w - a * u ^ 2 / 2)) := by
  ring

/-- If the initial line voltage is u + au²/2, so that the saturation formula gives exactly the overdrive u, the discriminant of the triode quadratic equals 1. -/
theorem triode_discriminant_eq_one_at_saturation_border (a u : ℝ) (ha : 0 < a) (hu : 0 < u) :
    (1 + a * u) ^ 2 - 2 * a * (u + a * u ^ 2 / 2) = 1 := by
  ring

/-- The rate (w² − y²)/(2z) at which the moving front releases electric energy, minus the rate at which it builds up magnetic energy, z/2 times the square of the current (w − y)/z, equals the near-end voltage y times that current. -/
theorem electric_release_sub_magnetic_buildup_eq_drain_power (y w z : ℝ) (hy : 0 < y) (hw : 0 < w) (hz : 0 < z) :
    (w ^ 2 - y ^ 2) / (2 * z) - z * ((w - y) / z) ^ 2 / 2 = y * (w - y) / z := by
  field_simp
  ring

end SquareLawTransistorDischargingACharged
